import Mathlib

/-!
# Electron capture and emission by an oxide trap under stress and recovery

An oxide trap in a 4H-SiC transistor holds at most one electron. At constant gate bias an empty trap captures at the rate kc and a filled one emits at the rate ke. The probability that the trap is filled is f0 at time zero and focc at time t.

In a stress experiment, the trap starts in equilibrium at the recovery bias, is held at the stress bias for a time ta, and then at the recovery bias for a time tb. The bias switches instantaneously. The equilibrium occupancies at the stress and recovery bias are fs and fr, and the relaxation times are tc and te.

The variable u is the natural logarithm of ta/tc. The weight exp(u)·exp(−exp(u)) is the derivative of the stress factor 1 − exp(−ta/tc) with respect to u.
-/

open Real

namespace ElectronCaptureAndEmissionByAn

/-- The exponential relaxation of the occupancy from f0 towards kc/(kc + ke), at the rate kc + ke, satisfies the rate equation of capture and emission: its time derivative at t is kc·(1 − focc) − ke·focc. -/
theorem trap_occupancy_satisfies_rate_equation (kc ke t f0 focc : ℝ) (hkc : 0 < kc) (hke : 0 < ke) (ht : 0 < t) (hf0 : 0 < f0)
    (efocc : focc = kc / (kc + ke) + (f0 - kc / (kc + ke)) * exp ((-(kc + ke)) * t)) :
    deriv (fun t ↦ kc / (kc + ke) + (f0 - kc / (kc + ke)) * exp ((-(kc + ke)) * t)) t = kc * (1 - focc) - ke * focc := by
  subst efocc
  have hder : HasDerivAt (fun t ↦ kc / (kc + ke) + (f0 - kc / (kc + ke)) * exp ((-(kc + ke)) * t)) _ t :=
    (((hasDerivAt_id' _).const_mul (-(kc + ke))).exp.const_mul (f0 - kc / (kc + ke))).const_add (kc / (kc + ke))
  rw [hder.deriv]
  field_simp
  ring

/-- After exponential relaxation during stress and then during recovery, the occupancy differs from its initial value fr by (fs − fr)·(1 − exp(−ta/tc))·exp(−tb/te). -/
theorem occupancy_change_after_stress_and_recovery (fs fr ta tb tc te : ℝ) (hfs : 0 < fs) (hfr : 0 < fr) (hta : 0 < ta) (htb : 0 < tb)
    (htc : 0 < tc) (hte : 0 < te) :
    fr + (fs + (fr - fs) * exp ((-ta) / tc) - fr) * exp ((-tb) / te) - fr = (fs - fr) * (1 - exp ((-ta) / tc)) * exp ((-tb) / te) := by
  ring

/-- The derivative of the weight exp(u)·exp(−exp(u)) with respect to u is the weight itself times 1 − exp(u). -/
theorem deriv_logarithmic_time_weight (u : ℝ) :
    deriv (fun u ↦ exp u * exp (-exp u)) u = exp u * exp (-exp u) * (1 - exp u) := by
  have hder : HasDerivAt (fun u ↦ exp u * exp (-exp u)) _ u :=
    (hasDerivAt_id' _).exp.fun_mul (hasDerivAt_id' _).exp.fun_neg.exp
  rw [hder.deriv]
  ring

end ElectronCaptureAndEmissionByAn
